import Mathlib

/-!
# Ideal associated solution and quasi-chemical model with two neighbours

A binary liquid of atoms A and B is described in two ways at fixed temperature T and pressure. In the first, monomers A, monomers B and associates AB mix ideally and are in equilibrium, with association constant Q. In the second, the quasi-chemical model, each atom has two neighbours, and the exchange energy w per bond obeys exp(−2w/(kT)) = 1 + Q, where k is the Boltzmann constant.

x is the fraction of A among all atoms, free or bound, nn the number of associates divided by the number of all atoms, and pp the fraction of bonds with A at the first end and B at the second. aA is the activity of A relative to pure liquid A, and sr = √(1 − 4Qx(1 − x)/(1 + Q)).

b is 1/(kT), dh the standard enthalpy of association per associate, and sg the standard entropy of association per associate divided by k; Q = exp(sg − dh·b).
-/

open Real

namespace IdealAssociatedSolutionAndQuasiChemical

/-- In the associated solution, the fraction of monomers A among all species, (x − nn)/(1 − nn), equals the activity aA = (sr + 2x − 1)/(1 + sr). -/
theorem monomer_fraction_eq_activity (x Q sr aA nn : ℝ) (hx : 0 < x) (hQ : 0 < Q) (hne : 1 + sr ≠ 0) (hne1 : 1 - nn ≠ 0)
    (esr : sr = √(1 - 4 * Q * x * (1 - x) / (1 + Q)))
    (eaA : aA = (sr + 2 * x - 1) / (1 + sr)) (enn : nn = (1 - sr) / 2) :
    (x - nn) / (1 - nn) = aA := by
  subst enn eaA esr
  grind

/-- In the quasi-chemical model, with pp = 2x(1 − x)/(1 + sr), the expression 1 − pp/x equals the same activity aA = (sr + 2x − 1)/(1 + sr). -/
theorem one_sub_pair_fraction_div_eq_activity (x Q sr aA pp : ℝ) (hx : 0 < x) (hQ : 0 < Q) (hne : 1 + sr ≠ 0)
    (esr : sr = √(1 - 4 * Q * x * (1 - x) / (1 + Q)))
    (eaA : aA = (sr + 2 * x - 1) / (1 + sr)) (epp : pp = 2 * x * (1 - x) / (1 + sr)) :
    1 - pp / x = aA := by
  subst epp eaA esr
  field_simp
  ring

/-- For constant positive dh and sg, the derivative of 2w/(kT) = −ln(1 + Q) with respect to b = 1/(kT) is dh·Q/(1 + Q). -/
theorem deriv_reduced_exchange_energy (b dh sg : ℝ) (hb : 0 < b) (hdh : 0 < dh) (hsg : 0 < sg) :
    deriv (fun b ↦ -log (1 + exp (sg - dh * b))) b = dh * exp (sg - dh * b) / (1 + exp (sg - dh * b)) := by
  have hder : HasDerivAt (fun b ↦ -log (1 + exp (sg - dh * b))) _ b :=
    (((((hasDerivAt_id' _).const_mul dh).const_sub sg).exp.const_add 1).log (by positivity)).fun_neg
  rw [hder.deriv]
  ring

end IdealAssociatedSolutionAndQuasiChemical
